import Mathlib

/-!
# Scattering phases and hole density in the half-filled Hubbard ring at strong repulsion

Take a half-filled Hubbard ring of L sites with hopping t and repulsion U. The Lieb–Wu equations are assumed. For large u = U/4t they reduce to the Bethe equations of the spin-1/2 Heisenberg ring, with real rescaled spin rapidities Λ/2u. The variable x is such a rapidity or, in the kernel a₂, a difference of two. Define θ(x) = 2 arctan 2x and κ(x) = π − θ(x), so that (x + i/2)/(x − i/2) = exp(iκ(x)).

For large L the density of Bethe roots obeys a linear integral equation with kernel a₂(x) = (1/2π)·2/(x² + 1). A hole (spinon) at rapidity xₕ changes the Fourier transform of this density by −exp(iωxₕ)/[L(1 + exp(−w))]. Here ω is the Fourier variable conjugate to the rapidity, and w stands for |ω|. The theorems are calculus and algebra steps of this derivation.
-/

open Real

namespace ScatteringPhasesAndHoleDensityIn

/-- The Bethe phase κ(x) = π − 2 arctan 2x has derivative −1/(x² + 1/4) with respect to the rapidity x. -/
theorem deriv_bethe_phase (x : ℝ) (hne : x ^ 2 + 1 / 4 ≠ 0) :
    deriv (fun x ↦ π - 2 * arctan (2 * x)) x = (-1) / (x ^ 2 + 1 / 4) := by
  have hder : HasDerivAt (fun x ↦ π - 2 * arctan (2 * x)) _ x :=
    (((hasDerivAt_id' _).const_mul 2).arctan.const_mul 2).const_sub π
  rw [hder.deriv]
  field_simp
  ring

/-- The scattering phase divided by 2π, θ(x/2)/2π = (2 arctan x)/2π, has as its derivative with respect to x the kernel a₂(x) = (1/2π)·2/(x² + 1). -/
theorem deriv_scattering_phase_eq_kernel (x : ℝ) (hne : x ^ 2 + 1 ≠ 0) :
    deriv (fun x ↦ 2 * arctan x / (2 * π)) x = 1 / (2 * π) * 2 / (x ^ 2 + 1) := by
  have hder : HasDerivAt (fun x ↦ 2 * arctan x / (2 * π)) _ x :=
    ((hasDerivAt_id' _).arctan.const_mul 2).div_const (2 * π)
  rw [hder.deriv]
  ring

/-- For every real w, the factor 1/(1 + exp(−w)) in a hole's contribution to the Fourier-transformed root density equals 1 − 1/(exp(w) + 1). -/
theorem hole_density_factor_split (w : ℝ) :
    1 / (1 + exp (-w)) = 1 - 1 / (exp w + 1) := by
  simp only [Real.exp_add, Real.exp_sub, Real.exp_neg]
  field_simp
  ring

end ScatteringPhasesAndHoleDensityIn
